import Mathlib

/-!
# Equilibrium pressure of a gas-releasing reaction between solids: response to composition and temperature

Pure solids at unit activity react at temperature T and release two ideal gases. Let w be the first gas's share of the sum of the gas stoichiometric coefficients, and x its share of the reactive pressure P, the sum of the two partial pressures. Physically, both lie between 0 and 1. Equilibrium requires

P/P_min = exp[w ln(w/x) + (1 − w) ln((1 − w)/(1 − x))],

where P_min is the minimum equilibrium pressure.

For ZnO(s) + C(s) = Zn(g) + CO(g), assume that the standard reaction enthalpy ΔH° and entropy are independent of temperature. Then P_min is proportional to exp(−q), with q = ΔH°/(2RT) and R the gas constant. Changing the temperature from T to T(1 + u), so that u is the relative change, multiplies P_min by exp(q − q/(1 + u)), with q evaluated at T.
-/

open Real

namespace EquilibriumPressureOfAGasReleasing

/-- For w > 0 and w ≠ 1, the derivative of the equilibrium pressure ratio P/P_min with respect to the gas fraction x vanishes at the stoichiometric composition x = w. -/
theorem pressure_stationary_at_stoichiometric_composition (w : ℝ) (hw : 0 < w) (hne : 1 - w ≠ 0) :
    deriv (fun x ↦ exp (w * log (w / x) + (1 - w) * log ((1 - w) / (1 - x)))) w = 0 := by
  have hder : HasDerivAt (fun x ↦ exp (w * log (w / x) + (1 - w) * log ((1 - w) / (1 - x)))) _ w :=
    (((((hasDerivAt_const _ w).fun_div (hasDerivAt_id' _) (by positivity)).log (by positivity)).const_mul w).fun_add ((((hasDerivAt_const _ (1 - w)).fun_div ((hasDerivAt_id' _).const_sub 1) (by positivity)).log (by positivity)).const_mul (1 - w))).exp
  rw [hder.deriv]
  field_simp
  ring

/-- For q > 0, the factor exp(q − q/(1 + u)) that multiplies P_min has derivative q with respect to the relative temperature change u at u = 0. -/
theorem relative_temperature_sensitivity_of_minimum_pressure (q : ℝ) (hq : 0 < q) :
    deriv (fun u ↦ exp (q - q / (1 + u))) 0 = q := by
  have hder : HasDerivAt (fun u ↦ exp (q - q / (1 + u))) _ 0 :=
    (((hasDerivAt_const _ q).fun_div ((hasDerivAt_id' _).const_add 1) (by positivity)).const_sub q).exp
  rw [hder.deriv]
  norm_num

end EquilibriumPressureOfAGasReleasing
